import Mathlib

/-!
# The opaque fraction in an absorbance-modulation layer

In absorbance-modulation lithography, each photochromic molecule of a layer is either opaque (A) or transparent (B) to the writing light. Writing light drives A → B at the rate kf per molecule, and light of a second colour drives B → A at the rate kb. Both rates are constant in time at a given point. Thermal conversion, diffusion and bleaching are neglected. The fraction f of opaque molecules then obeys the rate equation df/dt = kb·(1 − f) − kf·f, where t is time.

Here f0 is the initial opaque fraction, fs = kb/(kf + kb) is the photostationary opaque fraction, and ft = fs + (f0 − fs)·exp(−(kf + kb)·t) is the opaque fraction at time t. In terms of the local rate ratio r = kb/kf, the photostationary fraction is r/(1 + r).
-/

open Real

namespace TheOpaqueFractionInAnAbsorbance

/-- For positive kf, kb, f0 and t, the time derivative of the opaque fraction ft = fs + (f0 − fs)·exp(−(kf + kb)·t), with fs = kb/(kf + kb), equals the gain by back conversion, kb·(1 − ft), minus the loss by forward conversion, kf·ft. -/
theorem exponential_relaxation_satisfies_rate_equation (kf kb t f0 fs ft : ℝ) (hkf : 0 < kf) (hkb : 0 < kb) (ht : 0 < t) (hf0 : 0 < f0)
    (efs : fs = kb / (kf + kb)) (eft : ft = fs + (f0 - fs) * exp ((-(kf + kb)) * t)) :
    deriv (fun t ↦ kb / (kf + kb) + (f0 - kb / (kf + kb)) * exp ((-(kf + kb)) * t)) t = kb * (1 - ft) - kf * ft := by
  subst eft efs
  have hder : HasDerivAt (fun t ↦ kb / (kf + kb) + (f0 - kb / (kf + kb)) * exp ((-(kf + kb)) * t)) _ t :=
    (((hasDerivAt_id' _).const_mul (-(kf + kb))).exp.const_mul (f0 - kb / (kf + kb))).const_add (kb / (kf + kb))
  rw [hder.deriv]
  field_simp
  ring

/-- For a positive rate ratio r, the derivative of the photostationary opaque fraction r/(1 + r) with respect to r is 1/(1 + r)². -/
theorem deriv_photostationary_fraction_wrt_rate_ratio (r : ℝ) (hr : 0 < r) :
    deriv (fun r ↦ r / (1 + r)) r = 1 / (1 + r) ^ 2 := by
  have hder : HasDerivAt (fun r ↦ r / (1 + r)) _ r :=
    (hasDerivAt_id' _).fun_div ((hasDerivAt_id' _).const_add 1) (by positivity)
  rw [hder.deriv]
  ring

end TheOpaqueFractionInAnAbsorbance
